import Mathlib

/-!
# Moment equations for the size of rod-like defects in silicon

Rod-like {311} defects in silicon grow and shrink by capturing and emitting single interstitials. A defect of size n stores n interstitials, and the moment of order m is the sum of nᵐ times the density of defects of size n. Except where other rates are stated, a defect captures at the rate a1·n and emits at the rate e1·(n − q), where q is the smallest size counted. The coefficients a1 and e1 are constant, no defects form or leave at size q, and all defects start with size x0.

At time t, mt is the mean size and vt the variance of the size. The abbreviations are ls = e1 − a1, Es = exp(−ls·t) and ms = e1·q/ls, the mean size at which the equation for the mean is stationary.
-/

open Real

namespace MomentEquationsForTheSizeOf

/-- If capture and emission both have the rate n², the changes of n³ on gaining and on losing one interstitial, weighted with these rates, add up to 6n³. The summand in the equation for the third moment thus contains no power of n above the third. -/
theorem third_moment_summand_for_equal_quadratic_rates (n : ℝ) (hn : 0 < n) :
    ((n + 1) ^ 3 - n ^ 3) * n ^ 2 - (n ^ 3 - (n - 1) ^ 3) * n ^ 2 = 6 * n ^ 3 := by
  ring

/-- The mean size ms + (x0 − ms)·exp(−ls·t) has the time derivative −ls·mt + e1·q. -/
theorem mean_size_satisfies_rate_equation (a1 e1 q t x0 ls Es ms mt : ℝ) (ha1 : 0 < a1) (he1 : 0 < e1) (hq : 0 < q) (ht : 0 < t)
    (hx0 : 0 < x0) (hne : ls ≠ 0) (hne1 : e1 - a1 ≠ 0) (els : ls = e1 - a1)
    (eEs : Es = exp ((-ls) * t)) (ems : ms = e1 * q / ls) (emt : mt = ms + (x0 - ms) * Es) :
    deriv (fun t ↦ e1 * q / (e1 - a1) + (x0 - e1 * q / (e1 - a1)) * exp ((-(e1 - a1)) * t)) t = (-ls) * mt + e1 * q := by
  subst emt ems eEs els
  have hder : HasDerivAt (fun t ↦ e1 * q / (e1 - a1) + (x0 - e1 * q / (e1 - a1)) * exp ((-(e1 - a1)) * t)) _ t :=
    (((hasDerivAt_id' _).const_mul (-(e1 - a1))).exp.const_mul (x0 - e1 * q / (e1 - a1))).const_add (e1 * q / (e1 - a1))
  rw [hder.deriv]
  field_simp
  ring

/-- The changes of n² on capture and on emission of one interstitial, weighted with the rates a1·n and e1·(n − q), add up to a quadratic polynomial in n with the stated coefficients. -/
theorem second_moment_summand_for_affine_rates (n a1 e1 q : ℝ) (hn : 0 < n) (ha1 : 0 < a1) (he1 : 0 < e1) (hq : 0 < q) :
    ((n + 1) ^ 2 - n ^ 2) * a1 * n - (n ^ 2 - (n - 1) ^ 2) * e1 * (n - q) = 2 * (a1 - e1) * n ^ 2 + (a1 + (2 * q + 1) * e1) * n - e1 * q := by
  ring

/-- The closed expression for the variance of the defect size has the time derivative −2·ls·vt + (a1 + e1)·mt − e1·q. -/
theorem size_variance_satisfies_rate_equation (a1 e1 q t x0 ls Es ms mt vt : ℝ) (ha1 : 0 < a1) (he1 : 0 < e1) (hq : 0 < q) (ht : 0 < t)
    (hx0 : 0 < x0) (hne : ls ≠ 0) (hne1 : e1 - a1 ≠ 0) (els : ls = e1 - a1)
    (eEs : Es = exp ((-ls) * t)) (ems : ms = e1 * q / ls) (emt : mt = ms + (x0 - ms) * Es)
    (evt : vt = a1 * ms * (1 - Es ^ 2) / ls + (a1 + e1) * (x0 - ms) * Es * (1 - Es) / ls) :
    deriv (fun t ↦ a1 * (e1 * q / (e1 - a1)) * (1 - (exp ((-(e1 - a1)) * t)) ^ 2) / (e1 - a1) + (a1 + e1) * (x0 - e1 * q / (e1 - a1)) * exp ((-(e1 - a1)) * t) * (1 - exp ((-(e1 - a1)) * t)) / (e1 - a1)) t = (-2) * ls * vt + (a1 + e1) * mt - e1 * q := by
  subst evt emt ems eEs els
  have hder : HasDerivAt (fun t ↦ a1 * (e1 * q / (e1 - a1)) * (1 - (exp ((-(e1 - a1)) * t)) ^ 2) / (e1 - a1) + (a1 + e1) * (x0 - e1 * q / (e1 - a1)) * exp ((-(e1 - a1)) * t) * (1 - exp ((-(e1 - a1)) * t)) / (e1 - a1)) _ t :=
    ((((((hasDerivAt_id' _).const_mul (-(e1 - a1))).exp.fun_pow 2).const_sub 1).const_mul (a1 * (e1 * q / (e1 - a1)))).div_const (e1 - a1)).fun_add (((((hasDerivAt_id' _).const_mul (-(e1 - a1))).exp.const_mul ((a1 + e1) * (x0 - e1 * q / (e1 - a1)))).fun_mul (((hasDerivAt_id' _).const_mul (-(e1 - a1))).exp.const_sub 1)).div_const (e1 - a1))
  rw [hder.deriv]
  field_simp
  ring

/-- The closed expression for the variance of the defect size is zero at time zero. -/
theorem size_variance_zero_at_start (a1 e1 q x0 : ℝ) (ha1 : 0 < a1) (he1 : 0 < e1) (hq : 0 < q) (hx0 : 0 < x0)
    (hne : e1 - a1 ≠ 0) :
    a1 * (e1 * q / (e1 - a1)) * (1 - (exp ((-(e1 - a1)) * 0)) ^ 2) / (e1 - a1) + (a1 + e1) * (x0 - e1 * q / (e1 - a1)) * exp ((-(e1 - a1)) * 0) * (1 - exp ((-(e1 - a1)) * 0)) / (e1 - a1) = 0 := by
  norm_num

end MomentEquationsForTheSizeOf
